import Mathlib

/-!
# Hot electrons in GaN: logarithmic slopes of mobility and drift velocity

An electric field F drives electrons in a model of n-type GaN. The drift velocity is v = μF, the mobility μ depends only on the mean excess energy u per electron, and the energy relaxation time is constant. With the mobility slope a = d(ln μ)/d(ln u), the steady-state energy balance gives the velocity–field slope s = d(ln v)/d(ln F) = (1+a)/(1−a).

The assumed mobilities are μ_I ∝ u^p for impurity scattering and μ_X ∝ u^(−b) for a second channel, with p, b > 0. Their ratio is x = μ_I/μ_X. Impurity scattering alone gives a = p. Combining the channels by 1/μ = 1/μ_I + 1/μ_X gives a = p − (p+b)x/(1+x). The theorems take these expressions for the slopes as given and rearrange them algebraically.
-/

open Real

namespace HotElectronsInGanLogarithmicSlopes

/-- For impurity scattering alone, with exponent p > 0 and p ≠ 1, the velocity–field slope (1 + p)/(1 − p) equals −1 + 2/(1 − p). -/
theorem impurity_velocity_slope_partial_fraction (p : ℝ) (hp : 0 < p) (hne : 1 - p ≠ 0) :
    (1 + p) / (1 - p) = (-1) + 2 / (1 - p) := by
  field_simp
  ring

/-- For positive p, b and mobility ratio x, the two-channel mobility slope p − (p + b)x/(1 + x) equals (p − bx)/(1 + x). -/
theorem two_channel_mobility_slope_as_single_fraction (x b p : ℝ) (hx : 0 < x) (hb : 0 < b) (hp : 0 < p) :
    p - (p + b) * x / (1 + x) = (p - b * x) / (1 + x) := by
  field_simp
  ring

/-- Inserting the two-channel mobility slope a = (p − bx)/(1 + x) into the velocity–field slope (1 + a)/(1 − a) gives (1 + p − (b − 1)x)/(1 − p + (b + 1)x), for positive p, b and x and nonzero denominators. -/
theorem two_channel_velocity_slope_in_terms_of_mobility_ratio (x b p : ℝ) (hx : 0 < x) (hb : 0 < b) (hp : 0 < p) (hne : 1 - (p - b * x) / (1 + x) ≠ 0)
    (hne1 : 1 - p + (b + 1) * x ≠ 0) :
    (1 + (p - b * x) / (1 + x)) / (1 - (p - b * x) / (1 + x)) = (1 + p - (b - 1) * x) / (1 - p + (b + 1) * x) := by
  field_simp
  ring

end HotElectronsInGanLogarithmicSlopes
